import Mathlib

/-!
# Field-gradient-induced birefringence of a model nitrogen gas: quadrupole energy and refractive index difference

Nitrogen is modelled as an ideal gas of rigid, linear, centrosymmetric molecules in the static field E = (Gx, −Gy, 0), with gradient G = ∂Eₓ/∂x and potential V = −G(x² − y²)/2. A molecule's axis is the unit vector u, with x and y components ux and uy. Its traceless quadrupole tensor is Θᵢⱼ = Qm(3uᵢuⱼ − δᵢⱼ)/2, where Qm is the quadrupole moment along the axis. A point-charge example has charge 2q at the centre, whose x and y coordinates are x0 and y0, and charges −q at displacements ±d·u from it.

Light travels along z. The refractive indices for x and y polarisation are taken as √(1 + Nn·ax/ee) and √(1 + Nn·ay/ee), where Nn is the number density, ee the vacuum permittivity, and ax and ay the mean optical polarisabilities per molecule along x and y. Units are SI.
-/

open Real

namespace FieldGradientInducedBirefringenceOfA

/-- For a linear molecule with quadrupole moment Qm, the energy −G(Θxx − Θyy)/3 in the field gradient equals −Qm·G·(ux² − uy²)/2. -/
theorem quadrupole_energy_in_terms_of_axis_direction (ux uy Qm G : ℝ) (hG : 0 < G) :
    (-G) * (Qm * (3 * ux ^ 2 - 1) / 2 - Qm * (3 * uy ^ 2 - 1) / 2) / 3 = (-Qm) * G * (ux ^ 2 - uy ^ 2) / 2 := by
  ring

/-- With the mean polarisabilities held fixed, the refractive index for x polarisation minus that for y polarisation has the derivative (ax − ay)/(2·ee) with respect to the number density Nn at Nn = 0. -/
theorem birefringence_density_derivative_at_zero_density (ee ax ay : ℝ) (hee : 0 < ee) (hax : 0 < ax) (hay : 0 < ay) :
    deriv (fun Nn ↦ √(1 + Nn * ax / ee) - √(1 + Nn * ay / ee)) 0 = (ax - ay) / (2 * ee) := by
  have hder : HasDerivAt (fun Nn ↦ √(1 + Nn * ax / ee) - √(1 + Nn * ay / ee)) _ 0 :=
    (((((hasDerivAt_id' _).mul_const ax).div_const ee).const_add 1).sqrt (by positivity)).fun_sub (((((hasDerivAt_id' _).mul_const ay).div_const ee).const_add 1).sqrt (by positivity))
  rw [hder.deriv]
  simp
  ring

/-- The total energy in the potential V of charges −q at ±d·u from the centre and 2q at the centre equals −Θ·G·(ux² − uy²)/2 with Θ = −2qd². It is independent of the centre's coordinates x0 and y0. -/
theorem three_charge_energy_eq_quadrupole_energy (ux uy x0 y0 q d G : ℝ) (hq : 0 < q) (hd : 0 < d) (hG : 0 < G) :
    q * G / 2 * ((x0 + d * ux) ^ 2 - (y0 + d * uy) ^ 2) + q * G / 2 * ((x0 - d * ux) ^ 2 - (y0 - d * uy) ^ 2) - q * G * (x0 ^ 2 - y0 ^ 2) = (-((-2) * q * d ^ 2)) * G * (ux ^ 2 - uy ^ 2) / 2 := by
  ring

end FieldGradientInducedBirefringenceOfA
